import Mathlib

/-!
# Weak-field Hall factor of three M valleys in a model of 4H-SiC

Electrons in 4H-SiC are modelled by three equally populated parabolic M valleys whose in-plane axes are rotated by 0, 2π/3 and 4π/3 about the c axis. Transport is classical and linear in the electric field, with one constant relaxation time τ.

In the theorems, ma and mb are a valley's two principal effective masses in the basal plane, and q = eτ is the product of the elementary charge and the relaxation time. All three are positive. A valley's in-plane mobilities are μ₁ = q/ma and μ₂ = q/mb, and the valley-averaged zero-field mobility in the basal plane is μ⊥ = (μ₁ + μ₂)/2. For a weak magnetic field along c, the model gives the Hall factor r₀ = μ₁μ₂/μ⊥². This expression is taken as given; the theorems rewrite it algebraically in terms of the masses.
-/

open Real

namespace WeakFieldHallFactorOfThree

/-- With μ₁ = q/ma, μ₂ = q/mb and μ⊥ their mean, the weak-field Hall factor r₀ = μ₁μ₂/μ⊥² equals 4·ma·mb/(ma + mb)², which does not depend on q = eτ. -/
theorem weak_field_hall_factor_in_terms_of_masses (ma mb q : ℝ) (hma : 0 < ma) (hmb : 0 < mb) (hq : 0 < q) :
    q / ma * (q / mb) / ((q / ma + q / mb) / 2) ^ 2 = 4 * ma * mb / (ma + mb) ^ 2 := by
  field_simp
  ring

/-- One minus the weak-field Hall factor r₀ = 4·ma·mb/(ma + mb)² equals the square of the in-plane mass anisotropy (ma − mb)/(ma + mb). -/
theorem one_sub_hall_factor_eq_mass_anisotropy_squared (ma mb : ℝ) (hma : 0 < ma) (hmb : 0 < mb) :
    1 - 4 * ma * mb / (ma + mb) ^ 2 = ((ma - mb) / (ma + mb)) ^ 2 := by
  field_simp
  ring

end WeakFieldHallFactorOfThree
